import Mathlib

/-!
# Hydroxide precipitation at a hydrogen-evolving cathode: H⁺ and OH⁻ profiles and a lower bound on the ion product

Hydrogen evolution during metal deposition raises the pH at a cathode, where M(OH)₂ can precipitate. Ions diffuse steadily, without migration or buffering, through a stagnant layer of thickness xd; x is the distance from the cathode. H⁺ and OH⁻ have diffusion coefficients dh, doh and concentrations hp, op, with hp·op = kw (water equilibrium). Define ph = dh·hp − doh·op (not the pH) and Sp = dh·hp + doh·op. Both p0 and pbs denote the bulk value of ph, positive in the acidic bath. With hydrogen current density jh (positive for reduction) and Faraday constant Fa, ph = p0 − jh·(xd − x)/Fa.

At the metal's limiting current, its concentration is cb·x/xd, with bulk value cb. Define the concentration w by jh = (Fa/xd)·(pbs + doh·w), and a = jh/(Fa·doh). For 0 < x < w/a, the ion product [M²⁺][OH⁻]² exceeds (cb/xd)·x·(w − a·x)².
-/

open Real

namespace HydroxidePrecipitationAtAHydrogenEvolving

/-- With Sp = √(ph² + 4·dh·doh·kw), the concentrations hp = (Sp + ph)/(2·dh) and op = (Sp − ph)/(2·doh) satisfy dh·hp − doh·op = ph. -/
theorem concentration_formulas_recover_weighted_difference (dh doh kw ph Sp hp op : ℝ) (hdh : 0 < dh) (hdoh : 0 < doh) (hkw : 0 < kw)
    (eSp : Sp = √(ph ^ 2 + 4 * dh * doh * kw)) (ehp : hp = (Sp + ph) / (2 * dh))
    (eop : op = (Sp - ph) / (2 * doh)) :
    dh * hp - doh * op = ph := by
  subst eop ehp eSp
  field_simp
  ring

/-- For the H⁺ and OH⁻ profiles built from ph = p0 − jh·(xd − x)/Fa, dh times the H⁺ gradient minus doh times the OH⁻ gradient equals jh/Fa. This difference is the OH⁻ diffusion flux minus the H⁺ diffusion flux, both counted away from the cathode. -/
theorem hydroxide_minus_proton_flux_eq_hydrogen_current_over_faraday (x xd jh Fa dh doh kw p0 : ℝ) (hx : 0 < x) (hxd : 0 < xd) (hjh : 0 < jh) (hFa : 0 < Fa)
    (hdh : 0 < dh) (hdoh : 0 < doh) (hkw : 0 < kw) :
    dh * deriv (fun x ↦ (√((p0 - jh * (xd - x) / Fa) ^ 2 + 4 * dh * doh * kw) + (p0 - jh * (xd - x) / Fa)) / (2 * dh)) x - doh * deriv (fun x ↦ (√((p0 - jh * (xd - x) / Fa) ^ 2 + 4 * dh * doh * kw) - (p0 - jh * (xd - x) / Fa)) / (2 * doh)) x = jh / Fa := by
  have hder1 : HasDerivAt (fun x ↦ (√((p0 - jh * (xd - x) / Fa) ^ 2 + 4 * dh * doh * kw) + (p0 - jh * (xd - x) / Fa)) / (2 * dh)) _ x :=
    (((((((((hasDerivAt_id' _).const_sub xd).const_mul jh).div_const Fa).const_sub p0).fun_pow 2).add_const (4 * dh * doh * kw)).sqrt (by positivity)).fun_add (((((hasDerivAt_id' _).const_sub xd).const_mul jh).div_const Fa).const_sub p0)).div_const (2 * dh)
  have hder2 : HasDerivAt (fun x ↦ (√((p0 - jh * (xd - x) / Fa) ^ 2 + 4 * dh * doh * kw) - (p0 - jh * (xd - x) / Fa)) / (2 * doh)) _ x :=
    (((((((((hasDerivAt_id' _).const_sub xd).const_mul jh).div_const Fa).const_sub p0).fun_pow 2).add_const (4 * dh * doh * kw)).sqrt (by positivity)).fun_sub (((((hasDerivAt_id' _).const_sub xd).const_mul jh).div_const Fa).const_sub p0)).div_const (2 * doh)
  rw [hder1.deriv, hder2.deriv]
  field_simp
  ring

/-- The derivative of the hydroxide concentration op = (√(ph² + 4·dh·doh·kw) − ph)/(2·doh) with respect to ph, divided by op, equals −1/Sp. -/
theorem hydroxide_log_derivative_eq_neg_inverse_weighted_sum (dh doh kw ph Sp op : ℝ) (hdh : 0 < dh) (hdoh : 0 < doh) (hkw : 0 < kw) (hne : op ≠ 0)
    (hne1 : Sp ≠ 0) (eSp : Sp = √(ph ^ 2 + 4 * dh * doh * kw))
    (eop : op = (Sp - ph) / (2 * doh)) :
    deriv (fun ph ↦ (√(ph ^ 2 + 4 * dh * doh * kw) - ph) / (2 * doh)) ph / op = (-1) / Sp := by
  subst eop eSp
  have hder : HasDerivAt (fun ph ↦ (√(ph ^ 2 + 4 * dh * doh * kw) - ph) / (2 * doh)) _ ph :=
    (((((hasDerivAt_id' _).fun_pow 2).add_const (4 * dh * doh * kw)).sqrt (by positivity)).fun_sub (hasDerivAt_id' _)).div_const (2 * doh)
  rw [hder.deriv]
  grind

/-- The cubic x·(w − a·x)² in the lower bound on the ion product has derivative (w − a·x)·(w − 3·a·x) with respect to x. -/
theorem ion_product_bound_cubic_derivative (x w a : ℝ) (hx : 0 < x) (hw : 0 < w) (ha : 0 < a) :
    deriv (fun x ↦ x * (w - a * x) ^ 2) x = (w - a * x) * (w - 3 * a * x) := by
  have hder : HasDerivAt (fun x ↦ x * (w - a * x) ^ 2) _ x :=
    (hasDerivAt_id' _).fun_mul ((((hasDerivAt_id' _).const_mul a).const_sub w).fun_pow 2)
  rw [hder.deriv]
  ring

/-- At its stationary point x = w/(3·a), the cubic x·(w − a·x)² has the value 4·w³/(27·a). -/
theorem ion_product_bound_cubic_value_at_stationary_point (w a : ℝ) (hw : 0 < w) (ha : 0 < a) :
    w / (3 * a) * (w - a * (w / (3 * a))) ^ 2 = 4 * w ^ 3 / (27 * a) := by
  field_simp
  ring

/-- With a = (pbs + doh·w)/(doh·xd) inserted, the value (cb/xd)·4·w³/(27·a) of the lower bound on the ion product equals 4·doh·cb·w³/(27·(pbs + doh·w)). -/
theorem ion_product_bound_stationary_value_in_bulk_terms (xd doh cb w pbs : ℝ) (hxd : 0 < xd) (hdoh : 0 < doh) (hcb : 0 < cb) (hw : 0 < w)
    (hpbs : 0 < pbs) :
    cb / xd * 4 * w ^ 3 / (27 * ((pbs + doh * w) / (doh * xd))) = 4 * doh * cb * w ^ 3 / (27 * (pbs + doh * w)) := by
  field_simp

end HydroxidePrecipitationAtAHydrogenEvolving
